import Mathlib

/-!
# Majority operations in DRAM: unequal cell capacitors and complemented inputs

Three DRAM cells share their charge completely, without leakage, with a bit line precharged to V/2. A cell stores 1 as voltage V and 0 as zero voltage. The cell capacitances are x1, x2, x3 and the bit-line capacitance is r, all positive and in units of the nominal cell capacitance. When cells 1 and 2 store 1 and cell 3 stores 0, charge conservation gives the bit line's deviation from V/2, in units of V/2, as (x1 + x2 − x3)/(r + x1 + x2 + x3). The sense amplifier latches the majority from the deviation's sign.

In a full adder, a and b are the operand bits, cin is the incoming carry, and the outgoing carry Kc is their majority. For bits 0 and 1, this majority is the polynomial a·b + b·cin + cin·a − 2·a·b·cin, and the complement of a is 1 − a.
-/

open Real

namespace MajorityOperationsInDramUnequalCell

/-- The derivative of the bit-line deviation, in units of V/2, with respect to the relative capacitance x1 of a cell storing 1 is (r + 2·x3)/(r + x1 + x2 + x3)². -/
theorem deviation_deriv_wrt_capacitance_of_cell_storing_one (x1 x2 x3 r : ℝ) (hx1 : 0 < x1) (hx2 : 0 < x2) (hx3 : 0 < x3) (hr : 0 < r) :
    deriv (fun x1 ↦ (x1 + x2 - x3) / (r + x1 + x2 + x3)) x1 = (r + 2 * x3) / (r + x1 + x2 + x3) ^ 2 := by
  have hder : HasDerivAt (fun x1 ↦ (x1 + x2 - x3) / (r + x1 + x2 + x3)) _ x1 :=
    (((hasDerivAt_id' _).add_const x2).sub_const x3).fun_div ((((hasDerivAt_id' _).const_add r).add_const x2).add_const x3) (by positivity)
  rw [hder.deriv]
  ring

/-- The derivative of the bit-line deviation, in units of V/2, with respect to the relative capacitance x3 of the cell storing 0 is −(r + 2·x1 + 2·x2)/(r + x1 + x2 + x3)². -/
theorem deviation_deriv_wrt_capacitance_of_cell_storing_zero (x1 x2 x3 r : ℝ) (hx1 : 0 < x1) (hx2 : 0 < x2) (hx3 : 0 < x3) (hr : 0 < r) :
    deriv (fun x3 ↦ (x1 + x2 - x3) / (r + x1 + x2 + x3)) x3 = (-(r + 2 * x1 + 2 * x2)) / (r + x1 + x2 + x3) ^ 2 := by
  have hder : HasDerivAt (fun x3 ↦ (x1 + x2 - x3) / (r + x1 + x2 + x3)) _ x3 :=
    ((hasDerivAt_id' _).const_sub (x1 + x2)).fun_div ((hasDerivAt_id' _).const_add (r + x1 + x2)) (by positivity)
  rw [hder.deriv]
  ring

/-- If Kc is the majority polynomial of a, b and cin, the same polynomial of 1 − a, 1 − b and 1 − cin equals 1 − Kc. For bits, complementing all three inputs complements the majority. -/
theorem majority_of_complements_eq_complement_of_majority (a b cin Kc : ℝ) (eKc : Kc = a * b + b * cin + cin * a - 2 * a * b * cin) :
    (1 - a) * (1 - b) + (1 - b) * (1 - cin) + (1 - cin) * (1 - a) - 2 * (1 - a) * (1 - b) * (1 - cin) = 1 - Kc := by
  subst eKc
  ring

end MajorityOperationsInDramUnequalCell
